import Mathlib

/-!
# Zero modes in the plane from two Moutard transformations

Two Moutard transformations, built from harmonic functions w₁, w₂ on the plane, give a function W and the potential U = −2Δln|W|, for which wⱼ/W solve (−Δ+U)ψ = 0. In polar coordinates r, t, take wⱼ = r²(Aj·cos2t + Bj·sin2t) plus lower-degree terms, with real coefficients A1, B1, A2, B2. Writing w₂+iw₁ = P(z)+conj(Q(z)) with z = x+iy, the z² coefficients of P and Q are p = [A2+B1+i(A1−B2)]/2 and q = [A2−B1−i(A1+B2)]/2.

An explicit family, with lengths a and b, has w₁ = 2xy−by, w₂ = x²−y²+bx and 2W = r⁴+(2/3)br³cos3t−b²r²+a⁴. Its potential is taken as given: U = −8[a⁴(4r²−b²)−2b²r⁴−(4/3)br³(r²−b²)cos3t]/(2W)². U0 denotes the ring-shaped well −32r²/(1+r⁴)². For b = 0 and s = r²/a², an electron in either normalised zero mode lies within radius r with probability Π(s) = (2/π)(arctan s − s/(1+s²)).
-/

open Real

namespace ZeroModesInThePlaneFrom

/-- For b = 0 and a = 1, at radius r > 0 and angle t > 0, the expression for the potential of the explicit family equals the circularly symmetric well U0 = −32r²/(1 + r⁴)². -/
theorem family_potential_at_b_zero_eq_ring_well (r t U0 : ℝ) (hr : 0 < r) (ht : 0 < t)
    (hne : (r ^ 4 + 2 * 0 * r ^ 3 * cos (3 * t) / 3 - 0 ^ 2 * r ^ 2 + 1 ^ 4) ^ 2 ≠ 0)
    (eU0 : U0 = (-32) * r ^ 2 / (1 + r ^ 4) ^ 2) :
    (-8) * (1 ^ 4 * (4 * r ^ 2 - 0 ^ 2) - 2 * 0 ^ 2 * r ^ 4 - 4 * 0 * r ^ 3 * (r ^ 2 - 0 ^ 2) * cos (3 * t) / 3) / (r ^ 4 + 2 * 0 * r ^ 3 * cos (3 * t) / 3 - 0 ^ 2 * r ^ 2 + 1 ^ 4) ^ 2 = U0 := by
  subst eU0
  ring

/-- For s > 0, the derivative of the enclosed probability Π(s) with respect to s is (4/π)·s²/(1 + s²)². -/
theorem deriv_enclosed_probability (s : ℝ) (hs : 0 < s) :
    deriv (fun s ↦ 2 / π * (arctan s - s / (1 + s ^ 2))) s = 4 / π * s ^ 2 / (1 + s ^ 2) ^ 2 := by
  have hder : HasDerivAt (fun s ↦ 2 / π * (arctan s - s / (1 + s ^ 2))) _ s :=
    ((hasDerivAt_id' _).arctan.fun_sub ((hasDerivAt_id' _).fun_div (((hasDerivAt_id' _).fun_pow 2).const_add 1) (by positivity))).const_mul (2 / π)
  rw [hder.deriv]
  field_simp
  ring

end ZeroModesInThePlaneFrom
